import Mathlib

/-!
# Doublet splitting of three electrons in three open shells

Three electrons occupy three real, orthonormal, frozen spatial orbitals, one each, under a nonrelativistic, spin-free Hamiltonian. k12, k13 and k23 are the exchange integrals of the orbital pairs, taken as positive. Let Dₖ be the determinant with spin β in orbital k and spin α in the other two. The doublets with spin projection 1/2 have the orthonormal basis A = (D₁ − D₃)/√2, B = (2D₂ − D₁ − D₃)/√6.

The Hamiltonian's 2×2 block in this basis is taken as given: half the difference of its diagonal elements (AA minus BB) is k13 − (k12 + k23)/2, and its off-diagonal element is (√3/2)(k23 − k12). The sum of their squares is Δ², written Dsq, where Δ is half the separation of the two doublet energies. In the special case considered, x is the common value of k13 and k23, and k12 = 2x.
-/

open Real

namespace DoubletSplittingOfThreeElectronsIn

/-- The squared half-splitting of the doublets, (k13 − (k12 + k23)/2)² + 3(k12 − k23)²/4, equals half the sum of the squared pairwise differences of the three exchange integrals. -/
theorem doublet_half_splitting_sq_eq_half_sum_sq_exchange_differences (k12 k13 k23 Dsq : ℝ) (hk12 : 0 < k12) (hk13 : 0 < k13) (hk23 : 0 < k23)
    (eDsq : Dsq = ((k12 - k13) ^ 2 + (k12 - k23) ^ 2 + (k13 - k23) ^ 2) / 2) :
    (k13 - (k12 + k23) / 2) ^ 2 + 3 * (k12 - k23) ^ 2 / 4 = Dsq := by
  subst eDsq
  ring

/-- For exchange integrals (k12, k13, k23) = (2x, x, x) with x > 0, the expression for the squared half-splitting Δ² equals x². -/
theorem doublet_half_splitting_sq_for_exchange_ratio_two_one_one (x : ℝ) (hx : 0 < x) :
    ((2 * x - x) ^ 2 + (2 * x - x) ^ 2 + (x - x) ^ 2) / 2 = x ^ 2 := by
  ring

end DoubletSplittingOfThreeElectronsIn
